import Mathlib

/-!
# Extrapolation to zero PT2 in selected configuration interaction

Selected configuration interaction diagonalises a real symmetric Hamiltonian H in a subset of determinants, giving a state Ψ and an energy E above the full-CI energy. Second-order perturbation theory estimates the omitted contribution E_PT2; E is plotted against p = |E_PT2| and extrapolated to p = 0.

The matrix K, which is H − E restricted to vectors orthogonal to Ψ, is assumed positive definite. Here kap is an eigenvalue of K, and dd is the variational error, E minus the full-CI energy.

For two selections with results (p, E) and (p′, E′), where p > p′, pq is the smaller abscissa p′ and pp is the difference p − p′, so p = pq + pp. Ez is the full-CI energy, and sa = (E − Ez)/p and sb = (E′ − Ez)/p′ are the secant slopes. All variables, including Ez, are assumed positive.
-/

open Real

namespace ExtrapolationToZeroPtInSelected

/-- For a positive eigenvalue kap and a positive variational error dd, the inverse 1/(kap + dd) equals its first-order expansion in dd, 1/kap − dd/kap², plus the exact remainder dd²/(kap²(kap + dd)). -/
theorem shifted_inverse_eigenvalue_expansion_with_remainder (kap dd : ℝ) (hkap : 0 < kap) (hdd : 0 < dd) :
    1 / (kap + dd) = 1 / kap - dd / kap ^ 2 + dd ^ 2 / (kap ^ 2 * (kap + dd)) := by
  field_simp
  ring

/-- For positive pp, pq, sa, sb and Ez, the straight line through the points (p, Ez + sa·p) and (p′, Ez + sb·p′), with p = pq + pp and p′ = pq, has an intercept at zero PT2 that differs from the full-CI energy Ez by p·p′·(sb − sa)/(p − p′). -/
theorem intercept_error_from_secant_slope_difference (pp pq sa sb Ez : ℝ) (hpp : 0 < pp) (hpq : 0 < pq) (hsa : 0 < sa) (hsb : 0 < sb)
    (hEz : 0 < Ez) :
    ((pq + pp) * (Ez + sb * pq) - pq * (Ez + sa * (pq + pp))) / pp - Ez = (pq + pp) * pq * (sb - sa) / pp := by
  field_simp
  ring

end ExtrapolationToZeroPtInSelected
